import Mathlib

/-!
# Stored charge in a junction diode after current reversal

A junction diode carries a steady forward current until, at time zero, the current is abruptly reversed and then held constant. The stored excess minority charge changes through the terminal current and through recombination with a charge-independent lifetime; the charge of the depletion layer is left out. The balance is dQ/dt = i − Q/tau, with the terminal current i positive in the forward direction.

Here t is the time since the reversal, tau the recombination lifetime, iF the magnitude of the forward current before the reversal, and iR the magnitude of the reverse current after it, so that i = −iR. Q is the stored charge at time t during the storage phase, given by Q = −iR·tau + (iF + iR)·tau·exp(−t/tau).
-/

open Real

namespace StoredChargeInAJunctionDiode

/-- The time derivative of the given stored charge equals −iR − Q/tau. The expression thus satisfies the charge balance with a constant reverse current. -/
theorem stored_charge_satisfies_charge_balance (t tau iF iR Q : ℝ) (ht : 0 < t) (htau : 0 < tau) (hiF : 0 < iF) (hiR : 0 < iR)
    (eQ : Q = (-iR) * tau + (iF + iR) * tau * exp ((-t) / tau)) :
    deriv (fun t ↦ (-iR) * tau + (iF + iR) * tau * exp ((-t) / tau)) t = (-iR) - Q / tau := by
  subst eQ
  have hder : HasDerivAt (fun t ↦ (-iR) * tau + (iF + iR) * tau * exp ((-t) / tau)) _ t :=
    (((hasDerivAt_id' _).fun_neg.div_const tau).exp.const_mul ((iF + iR) * tau)).const_add ((-iR) * tau)
  rw [hder.deriv]
  field_simp
  ring

/-- At time zero, the expression for the stored charge equals iF·tau, the forward current times the lifetime. -/
theorem stored_charge_at_time_zero (tau iF iR : ℝ) (htau : 0 < tau) (hiF : 0 < iF) (hiR : 0 < iR) :
    (-iR) * tau + (iF + iR) * tau * exp ((-0) / tau) = iF * tau := by
  simp
  ring

end StoredChargeInAJunctionDiode
